import Mathlib

/-!
# Line strength of an A₁g → E₁u transition to first order in strain

A model point defect with site group D₆ₕ and fixed nuclei has an A₁g ground state and an excited E₁u doublet. The line strength S is the squared transition dipole along the light polarization, summed over both doublet components. An in-plane strain w = ε_xx = −ε_yy, of type E₂g, is applied, and the strained states are assumed to continue the doublet smoothly and covariantly. To first order in w, symmetry then makes the in-plane transition dipole matrix diagonal, with entries M(1 + kp·w) for x and M(1 − kp·w) for y. Here M is the unstrained dipole element and kp is the strain coupling constant κ, taken to be real. The theorems take this linear form as given. With S₀ = |M|², the relative strength S/S₀ is (1 + kp·w)² for x polarization and (1 − kp·w)² for y polarization, to first order in w.
-/

open Real

namespace LineStrengthOfAnAG

/-- For x polarization, the derivative of the relative line strength (1 + kp·w)² with respect to the strain w is 2·kp at zero strain. -/
theorem x_polarized_strength_strain_slope (kp : ℝ) :
    deriv (fun w ↦ (1 + kp * w) ^ 2) 0 = 2 * kp := by
  have hder : HasDerivAt (fun w ↦ (1 + kp * w) ^ 2) _ 0 :=
    (((hasDerivAt_id' _).const_mul kp).const_add 1).fun_pow 2
  rw [hder.deriv]
  ring

/-- For y polarization, the derivative of the relative line strength (1 − kp·w)² with respect to the strain w is −2·kp at zero strain. -/
theorem y_polarized_strength_strain_slope (kp : ℝ) :
    deriv (fun w ↦ (1 - kp * w) ^ 2) 0 = (-2) * kp := by
  have hder : HasDerivAt (fun w ↦ (1 - kp * w) ^ 2) _ 0 :=
    (((hasDerivAt_id' _).const_mul kp).const_sub 1).fun_pow 2
  rw [hder.deriv]
  ring

/-- The mean of the relative line strengths for x and y polarization has zero derivative with respect to the strain w at zero strain. -/
theorem mean_strength_strain_slope_eq_zero (kp : ℝ) :
    deriv (fun w ↦ ((1 + kp * w) ^ 2 + (1 - kp * w) ^ 2) / 2) 0 = 0 := by
  have hder : HasDerivAt (fun w ↦ ((1 + kp * w) ^ 2 + (1 - kp * w) ^ 2) / 2) _ 0 :=
    (((((hasDerivAt_id' _).const_mul kp).const_add 1).fun_pow 2).fun_add ((((hasDerivAt_id' _).const_mul kp).const_sub 1).fun_pow 2)).div_const 2
  rw [hder.deriv]
  ring

end LineStrengthOfAnAG
